import Mathlib

/-!
# Vacancy diffusion and moving boundaries in a GeO₂ film losing GeO

A GeO₂ film on germanium loses GeO to vacuum. Neutral oxygen vacancies diffuse by Fick's law through a rigid network with nn germanium sites and 2·nn oxygen sites per volume. No oxygen crosses the Ge interface; only GeO leaves the surface.

The coordinate x, fixed to the network, points toward vacuum. Interface and surface lie at aa and bb, with velocities va and vb, vacancy concentrations ci and cs, and vacancy fluxes Jia and Jsb. Initially the interface is at 0. Dv is the constant vacancy diffusivity, dc = ci − cs, hh = bb − aa the thickness, H0 its initial value, dN the change in vacancies per area since the start, and Hc = H0 + dN/nn. Both boundary concentrations are fixed, except in the last two theorems, where the surface emits GeO with flux kk·cs and rate constant kk.
-/

open Real

namespace VacancyDiffusionAndMovingBoundariesIn

/-- For the linear vacancy profile ci − dc·(x − aa)/hh, with x and aa taken positive, the Fick flux is Dv·dc/hh, independent of x. -/
theorem fick_flux_of_linear_profile (x Dv dc hh ci aa : ℝ) (hx : 0 < x) (hDv : 0 < Dv) (hdc : 0 < dc) (hhh : 0 < hh)
    (hci : 0 < ci) (haa : 0 < aa) :
    (-Dv) * deriv (fun x ↦ ci - dc * (x - aa) / hh) x = Dv * dc / hh := by
  have hder : HasDerivAt (fun x ↦ ci - dc * (x - aa) / hh) _ x :=
    ((((hasDerivAt_id' _).sub_const aa).const_mul dc).div_const hh).const_sub ci
  rw [hder.deriv]
  ring

/-- The diffusion time hh²/(π²·Dv), divided by the time to cover one film thickness at the surface speed Dv·dc/(hh·nn), equals dc/(π²·nn), whatever the thickness. -/
theorem diffusion_to_boundary_time_ratio_independent_of_thickness (Dv dc nn hh : ℝ) (hDv : 0 < Dv) (hdc : 0 < dc) (hnn : 0 < nn) (hhh : 0 < hh) :
    hh ^ 2 / (π ^ 2 * Dv) / (hh / (Dv * dc / (hh * nn))) = dc / (π ^ 2 * nn) := by
  field_simp

/-- If no oxygen crosses the interface, so that Jia = −(2·nn − ci)·va, the vacancy flux relative to the moving interface, Jia − ci·va, equals −2·nn·va. -/
theorem vacancy_flux_relative_to_moving_interface (nn ci va Jia : ℝ) (hnn : 0 < nn) (hci : 0 < ci) (eJia : Jia = (-(2 * nn - ci)) * va) :
    Jia - ci * va = (-2) * nn * va := by
  subst eJia
  ring

/-- If oxygen and germanium cross the surface at equal rates, so that Jsb = nn·vb − (2·nn − cs)·vb with cs positive, the vacancy flux relative to the moving surface, Jsb − cs·vb, equals −nn·vb. -/
theorem vacancy_flux_relative_to_moving_surface (nn cs vb Jsb : ℝ) (hnn : 0 < nn) (hcs : 0 < cs)
    (eJsb : Jsb = nn * vb - (2 * nn - cs) * vb) :
    Jsb - cs * vb = (-nn) * vb := by
  subst eJsb
  ring

/-- Under the atom balances at both boundaries, with aa, bb and cs taken positive, the boundary terms aa·(Jia − ci·va) − bb·(Jsb − cs·vb) in the rate of change of the first moment of the vacancy concentration equal −2·nn·aa·va + nn·bb·vb. -/
theorem boundary_terms_of_first_moment_rate (nn ci cs aa bb va vb Jia Jsb : ℝ) (hnn : 0 < nn) (hci : 0 < ci) (hcs : 0 < cs)
    (haa : 0 < aa) (hbb : 0 < bb) (eJia : Jia = (-(2 * nn - ci)) * va)
    (eJsb : Jsb = nn * vb - (2 * nn - cs) * vb) :
    aa * (Jia - ci * va) - bb * (Jsb - cs * vb) = (-2) * nn * aa * va + nn * bb * vb := by
  subst eJsb eJia
  ring

/-- The positions aa = hh − Hc and bb = 2·hh − Hc satisfy the vacancy number balance nn·(bb − H0) − 2·nn·aa = dN. -/
theorem boundary_positions_satisfy_vacancy_balance (nn H0 hh dN Hc : ℝ) (hnn : 0 < nn) (hH0 : 0 < H0) (hhh : 0 < hh)
    (eHc : Hc = H0 + dN / nn) :
    nn * (2 * hh - Hc - H0) - 2 * nn * (hh - Hc) = dN := by
  subst eHc
  field_simp
  ring

/-- For the positions aa = hh − Hc and bb = 2·hh − Hc, the combination aa² − bb²/2 equals Hc²/2 − hh². -/
theorem cross_terms_cancel_in_squared_boundary_positions (nn H0 hh dN Hc : ℝ) (hnn : 0 < nn) (hH0 : 0 < H0) (hhh : 0 < hh)
    (eHc : Hc = H0 + dN / nn) :
    (hh - Hc) ^ 2 - (2 * hh - Hc) ^ 2 / 2 = Hc ^ 2 / 2 - hh ^ 2 := by
  subst eHc
  ring

/-- For aa = hh − Hc and bb = 2·hh − Hc, the position terms nn·aa² − nn·(bb² − H0²)/2 of the time-integrated first-moment balance equal nn·(H0² − hh²) + H0·dN + dN²/(2·nn). -/
theorem first_moment_position_terms_via_thickness_and_vacancy_change (nn H0 hh dN Hc : ℝ) (hnn : 0 < nn) (hH0 : 0 < H0) (hhh : 0 < hh)
    (eHc : Hc = H0 + dN / nn) :
    nn * (hh - Hc) ^ 2 - nn * ((2 * hh - Hc) ^ 2 - H0 ^ 2) / 2 = nn * (H0 ^ 2 - hh ^ 2) + H0 * dN + dN ^ 2 / (2 * nn) := by
  subst eHc
  field_simp
  ring

/-- At the surface concentration cs = Dv·ci/(Dv + kk·hh), the steady diffusion flux Dv·(ci − cs)/hh equals the emission flux kk·cs. -/
theorem surface_concentration_matches_diffusion_and_emission_flux (Dv hh kk ci : ℝ) (hDv : 0 < Dv) (hhh : 0 < hh) (hkk : 0 < kk) (hci : 0 < ci) :
    Dv * (ci - Dv * ci / (Dv + kk * hh)) / hh = kk * Dv * ci / (Dv + kk * hh) := by
  field_simp
  ring

/-- The flux at a finite emission rate, kk·Dv·ci/(Dv + kk·hh), equals Dv·ci/(hh + Dv/kk), the diffusion flux for a concentration drop ci across the length hh + Dv/kk. -/
theorem emission_flux_as_diffusion_over_effective_thickness (Dv hh kk ci : ℝ) (hDv : 0 < Dv) (hhh : 0 < hh) (hkk : 0 < kk) (hci : 0 < ci) :
    kk * Dv * ci / (Dv + kk * hh) = Dv * ci / (hh + Dv / kk) := by
  field_simp
  ring

end VacancyDiffusionAndMovingBoundariesIn
